import Mathlib

/-!
# Roots and weights of the Dyson equation for a self-energy with simple poles

A spin orbital of energy ε, unconnected to other orbitals, has self-energy Σ(z) = s + Σⱼ wⱼ/(z − dⱼ), with real constant s, distinct real poles dⱼ and squared couplings wⱼ = |Uⱼ|² > 0 (ħ = 1). The Dyson equation gives the Green's function G = 1/f, with f(z) = z − ε − Σ(z). A root of f has spectral weight 1/f′, the residue of G there, with f′ = df/dz.

Here z is a real frequency and En = ε + s is the static level. For three poles d1, d2, d3 with squared couplings w1, w2, w3, f3 is f(z), Q3 = (z − d1)(z − d2)(z − d3), and P3 is the polynomial obtained by clearing denominators. For one pole, Dl = (d1 − En)/2 and rt = √(Dl² + w1); the roots of f are En + Dl ∓ rt.
-/

open Real

namespace RootsAndWeightsOfTheDyson

/-- For three poles and a frequency z different from each of them, f3 times Q3 equals the polynomial P3 = (z − En)Q3 − w1(z − d2)(z − d3) − w2(z − d1)(z − d3) − w3(z − d1)(z − d2). -/
theorem clearing_denominators_three_poles (z En d1 d2 d3 w1 w2 w3 Q3 P3 f3 : ℝ) (hw1 : 0 < w1) (hw2 : 0 < w2) (hw3 : 0 < w3)
    (hne : z - d1 ≠ 0) (hne1 : z - d2 ≠ 0) (hne2 : z - d3 ≠ 0)
    (eQ3 : Q3 = (z - d1) * (z - d2) * (z - d3))
    (eP3 : P3 = (z - En) * Q3 - w1 * (z - d2) * (z - d3) - w2 * (z - d1) * (z - d3) - w3 * (z - d1) * (z - d2))
    (ef3 : f3 = z - En - w1 / (z - d1) - w2 / (z - d2) - w3 / (z - d3)) :
    f3 * Q3 = P3 := by
  subst ef3 eP3 eQ3
  field_simp

/-- For three poles, the polynomial obtained by clearing the denominators of f takes the value −w2(d2 − d1)(d2 − d3) at the pole z = d2. -/
theorem cleared_polynomial_at_second_pole (En d1 d2 d3 w1 w2 w3 : ℝ) (hw1 : 0 < w1) (hw2 : 0 < w2) (hw3 : 0 < w3) :
    (d2 - En) * ((d2 - d1) * (d2 - d2) * (d2 - d3)) - w1 * (d2 - d2) * (d2 - d3) - w2 * (d2 - d1) * (d2 - d3) - w3 * (d2 - d1) * (d2 - d2) = (-w2) * (d2 - d1) * (d2 - d3) := by
  ring

/-- For a single self-energy pole at En + 2Dl, the weight 1/f′ evaluated at the lower root En + Dl − rt equals (1 + Dl/rt)/2. -/
theorem single_pole_weight_of_lower_root (En Dl w1 rt : ℝ) (hw1 : 0 < w1)
    (hne : deriv (fun z ↦ z - En - w1 / (z - En - 2 * Dl)) (En + Dl - rt) ≠ 0)
    (hne1 : En + Dl - rt - En - 2 * Dl ≠ 0) (hne2 : rt ≠ 0) (ert : rt = √(Dl ^ 2 + w1)) :
    1 / deriv (fun z ↦ z - En - w1 / (z - En - 2 * Dl)) (En + Dl - rt) = (1 + Dl / rt) / 2 := by
  subst ert
  have hder : HasDerivAt (fun z ↦ z - En - w1 / (z - En - 2 * Dl)) _ (En + Dl - √(Dl ^ 2 + w1)) :=
    ((hasDerivAt_id' _).sub_const En).fun_sub ((hasDerivAt_const _ w1).fun_div (((hasDerivAt_id' _).sub_const En).sub_const (2 * Dl)) (by positivity))
  rw [hder.deriv]
  grind

/-- For a single self-energy pole at En + 2Dl, the weight 1/f′ evaluated at the upper root En + Dl + rt equals (1 − Dl/rt)/2. -/
theorem single_pole_weight_of_upper_root (En Dl w1 rt : ℝ) (hw1 : 0 < w1)
    (hne : deriv (fun z ↦ z - En - w1 / (z - En - 2 * Dl)) (En + Dl + rt) ≠ 0)
    (hne1 : En + Dl + rt - En - 2 * Dl ≠ 0) (hne2 : rt ≠ 0) (ert : rt = √(Dl ^ 2 + w1)) :
    1 / deriv (fun z ↦ z - En - w1 / (z - En - 2 * Dl)) (En + Dl + rt) = (1 - Dl / rt) / 2 := by
  subst ert
  have hder : HasDerivAt (fun z ↦ z - En - w1 / (z - En - 2 * Dl)) _ (En + Dl + √(Dl ^ 2 + w1)) :=
    ((hasDerivAt_id' _).sub_const En).fun_sub ((hasDerivAt_const _ w1).fun_div (((hasDerivAt_id' _).sub_const En).sub_const (2 * Dl)) (by positivity))
  rw [hder.deriv]
  grind

end RootsAndWeightsOfTheDyson
